import Mathlib

/-!
# Voltage drop along a buried rail fed through resistive vias

A one-dimensional ohmic rail of resistance r per unit length supplies a steady, uniform load current q per unit length. It is fed at point taps a pitch s apart, each joined to an ideal supply by a via of resistance Rs. These four parameters are positive. The drop u is the supply potential minus the rail potential; the rail current, positive to the right, is I = (du/dx)/r. Here x is the distance from the left tap of a span, the stretch between neighbouring taps; ua, ub, uc are the drops at three consecutive taps, from left to right. Between taps d²u/dx² = −rq, so the span from ub to uc has the profile ub + (uc − ub)x/s + qrx(s − x)/2, whose value at x is uright. Qs is u + rI²/(2q) there. Kirchhoff's law requires I to jump at each tap by the via current u/Rs.
-/

open Real

namespace VoltageDropAlongABuriedRail

/-- At x = 0 the drop profile of the span equals ub, the drop at its left tap. -/
theorem span_profile_at_left_tap (s r q ub uc : ℝ) (hs : 0 < s) (hr : 0 < r) (hq : 0 < q) :
    ub + (uc - ub) * 0 / s + q * r * 0 * (s - 0) / 2 = ub := by
  ring

/-- At x = s the drop profile of the span equals uc, the drop at its right tap. -/
theorem span_profile_at_right_tap (s r q ub uc : ℝ) (hs : 0 < s) (hr : 0 < r) (hq : 0 < q) :
    ub + (uc - ub) * s / s + q * r * s * (s - s) / 2 = uc := by
  field_simp
  ring

/-- For x > 0, the rail current (du/dx)/r of the span profile is the through current (uc − ub)/(rs) plus the load term q(s/2 − x). -/
theorem rail_current_in_span (x s r q ub uc : ℝ) (hx : 0 < x) (hs : 0 < s) (hr : 0 < r) (hq : 0 < q) :
    deriv (fun x ↦ ub + (uc - ub) * x / s + q * r * x * (s - x) / 2) x / r = (uc - ub) / (r * s) + q * (s / 2 - x) := by
  have hder : HasDerivAt (fun x ↦ ub + (uc - ub) * x / s + q * r * x * (s - x) / 2) _ x :=
    ((((hasDerivAt_id' _).const_mul (uc - ub)).div_const s).const_add ub).fun_add ((((hasDerivAt_id' _).const_mul (q * r)).fun_mul ((hasDerivAt_id' _).const_sub s)).div_const 2)
  rw [hder.deriv]
  field_simp
  ring

/-- At the tap with drop ub, the rail current just to the right minus the rail current just to the left is (uc − 2ub + ua)/(rs) + qs. -/
theorem rail_current_jump_at_tap (s r q ua ub uc : ℝ) (hs : 0 < s) (hr : 0 < r) (hq : 0 < q) :
    (deriv (fun x ↦ ub + (uc - ub) * x / s + q * r * x * (s - x) / 2) 0 - deriv (fun x ↦ ua + (ub - ua) * x / s + q * r * x * (s - x) / 2) s) / r = (uc - 2 * ub + ua) / (r * s) + q * s := by
  have hder1 : HasDerivAt (fun x ↦ ub + (uc - ub) * x / s + q * r * x * (s - x) / 2) _ 0 :=
    ((((hasDerivAt_id' _).const_mul (uc - ub)).div_const s).const_add ub).fun_add ((((hasDerivAt_id' _).const_mul (q * r)).fun_mul ((hasDerivAt_id' _).const_sub s)).div_const 2)
  have hder2 : HasDerivAt (fun x ↦ ua + (ub - ua) * x / s + q * r * x * (s - x) / 2) _ s :=
    ((((hasDerivAt_id' _).const_mul (ub - ua)).div_const s).const_add ua).fun_add ((((hasDerivAt_id' _).const_mul (q * r)).fun_mul ((hasDerivAt_id' _).const_sub s)).div_const 2)
  rw [hder1.deriv, hder2.deriv]
  field_simp
  ring

/-- For the profile q·Rs·s + qrx(s − x)/2, the same in every span, the rail current at x = 0 minus that at x = s equals the via current, the drop at the tap divided by Rs. -/
theorem periodic_profile_satisfies_kirchhoff_at_tap (s r q Rs : ℝ) (hs : 0 < s) (hr : 0 < r) (hq : 0 < q) (hRs : 0 < Rs) :
    (deriv (fun x ↦ q * Rs * s + q * r * x * (s - x) / 2) 0 - deriv (fun x ↦ q * Rs * s + q * r * x * (s - x) / 2) s) / r = (q * Rs * s + q * r * 0 * (s - 0) / 2) / Rs := by
  have hder1 : HasDerivAt (fun x ↦ q * Rs * s + q * r * x * (s - x) / 2) _ 0 :=
    ((((hasDerivAt_id' _).const_mul (q * r)).fun_mul ((hasDerivAt_id' _).const_sub s)).div_const 2).const_add (q * Rs * s)
  have hder2 : HasDerivAt (fun x ↦ q * Rs * s + q * r * x * (s - x) / 2) _ s :=
    ((((hasDerivAt_id' _).const_mul (q * r)).fun_mul ((hasDerivAt_id' _).const_sub s)).div_const 2).const_add (q * Rs * s)
  rw [hder1.deriv, hder2.deriv]
  field_simp
  ring

/-- Midway between taps, the periodic profile q·Rs·s + qrx(s − x)/2 equals the via loss q·Rs·s plus the rail loss qrs²/8. -/
theorem periodic_profile_at_midpoint (s r q Rs : ℝ) (hs : 0 < s) (hr : 0 < r) (hq : 0 < q) (hRs : 0 < Rs) :
    q * Rs * s + q * r * (s / 2) * (s - s / 2) / 2 = q * Rs * s + q * r * s ^ 2 / 8 := by
  ring

/-- For the span profile at x > 0, the quantity Qs = u + rI²/(2q) equals ub + r((uc − ub)/(rs) + qs/2)²/(2q), which does not depend on x. -/
theorem drop_plus_current_square_term_constant_in_span (x s r q ub uc uright Qs : ℝ) (hx : 0 < x) (hs : 0 < s) (hr : 0 < r) (hq : 0 < q)
    (euright : uright = ub + (uc - ub) * x / s + q * r * x * (s - x) / 2)
    (eQs : Qs = uright + r * (deriv (fun x ↦ ub + (uc - ub) * x / s + q * r * x * (s - x) / 2) x / r) ^ 2 / (2 * q)) :
    Qs = ub + r * ((uc - ub) / (r * s) + q * s / 2) ^ 2 / (2 * q) := by
  subst eQs euright
  have hder : HasDerivAt (fun x ↦ ub + (uc - ub) * x / s + q * r * x * (s - x) / 2) _ x :=
    ((((hasDerivAt_id' _).const_mul (uc - ub)).div_const s).const_add ub).fun_add ((((hasDerivAt_id' _).const_mul (q * r)).fun_mul ((hasDerivAt_id' _).const_sub s)).div_const 2)
  rw [hder.deriv]
  field_simp
  ring

end VoltageDropAlongABuriedRail
